import Mathlib

/-!
# Stray light in atomic absorption: the stray-light fraction and the noise factor

In atomic absorption, lamp light crosses a uniform cloud of atoms whose true base-10 absorbance A is proportional to the analyte concentration. Stray light gives the same signal for sample and blank and adds to the signal of the analytical line on a linear detector. The symbol s is the stray signal divided by the blank signal of the analytical line alone; fs is the stray signal as a fraction of the total blank signal.

The symbol u = A·ln 10 is the true absorbance in natural-logarithm units. Suppose s and the sensitivity are known and the observed transmittance has a constant standard deviation. To first order, the relative standard deviation of the concentration corrected for stray light is then proportional to exp(u)/u, called the noise factor here.
-/

open Real

namespace StrayLightInAtomicAbsorptionThe

/-- If the stray-light fraction of the total blank signal is fs = s/(1 + s), with s > 0 and 1 − fs ≠ 0, then the ratio of stray signal to the blank signal of the analytical line is s = fs/(1 − fs). -/
theorem stray_ratio_from_stray_fraction (s fs : ℝ) (hs : 0 < s) (hne : 1 - fs ≠ 0) (efs : fs = s / (1 + s)) :
    fs / (1 - fs) = s := by
  subst efs
  field_simp
  ring

/-- For u > 0, the derivative of the noise factor exp(u)/u with respect to u is exp(u)·(u − 1)/u². -/
theorem deriv_noise_factor (u : ℝ) (hu : 0 < u) :
    deriv (fun u ↦ exp u / u) u = exp u * (u - 1) / u ^ 2 := by
  have hder : HasDerivAt (fun u ↦ exp u / u) _ u :=
    (hasDerivAt_id' _).exp.fun_div (hasDerivAt_id' _) (by positivity)
  rw [hder.deriv]
  ring

end StrayLightInAtomicAbsorptionThe
